# The singlet ground energy of the Hubbard dimer falls quadratically under a weak site-energy bias

Q: Two electrons share two sites, as in a minimal model of a stretched diatomic molecule. A weak static field along the bond raises one site and lowers the other. Charge shifts towards the lower site, and the energy drops in proportion to the square of the field. I can get the coefficient from perturbation theory. What I doubt is that a theorem about a small matrix says the same thing.

A: Then let us fix the quantities first. Let $t>0$ be the hopping amplitude, $U\ge 0$ the on-site repulsion and $d$ the difference between the two site energies, which sit at $\pm d/2$. In the singlet sector the basis states are both electrons on site 1, both on site 2, and the covalent singlet with one electron on each. Their diagonal energies are $U+d$, $U-d$ and $0$, and each doubly occupied state couples to the covalent one by $-\sqrt2\,t$. With $e(d)$ the lowest eigenvalue and $C=\sqrt{U^2+16t^2}$, the claim is

$$\lim_{d\to0,\;d\neq0}\frac{e(d)-e(0)}{d^2}=-\frac{16t^2}{C(U+C)^2}.$$

Q: Derive it without quoting the perturbation series.

A: Expanding the determinant of $H-x$ gives

$$(U+d-x)\big[-x(U-d-x)-2t^2\big]-2t^2(U-d-x)=0,$$

which, after a change of sign, is the secular equation

$$x\big((U-x)^2-d^2\big)+4t^2(U-x)=0.$$

At $d=0$ its roots are $U$ and $x_\pm=(U\pm C)/2$. Since $x_++x_-=U$ and $x_+x_-=-4t^2$, we have $x(U-x)+4t^2=-(x_--x)(x_+-x)$. For $x=e=e(d)$ the secular equation therefore becomes

$$(U-e)(x_--e)(x_+-e)=-e\,d^2.$$

The left side of the secular equation is negative for very negative $x$, and at $x_-$ it equals $-x_-d^2\ge0$. So some root lies at or below $x_-$, and $e\le x_-<0$. Because $0<-e\le U-e$, the factored equation gives $(x_--e)(x_+-e)\le d^2$. The second factor is at least $x_+-x_-=C$, so

$$x_--\frac{d^2}{C}\le e(d)\le x_-.$$

Hence $e(0)=x_-$ and $e(d)\to x_-$ as $d\to0$. Solving the factored equation for the shift gives

$$e(d)-e(0)=\frac{d^2\,e(d)}{(U-e(d))(x_+-e(d))}.$$

Now divide by $d^2$ and let $d\to0$. With $U-x_-=(U+C)/2$, the limit is

$$\frac{x_-}{\tfrac12(U+C)\,C}=\frac{U-C}{C(U+C)}=\frac{U^2-C^2}{C(U+C)^2}=-\frac{16t^2}{C(U+C)^2}.$$

Q: That I accept. Which Hamiltonian does Lean see?

A: Exactly that matrix, with real entries.

```lean
import Mathlib

open Matrix Filter Topology

namespace HubbardDimerPolarisability

noncomputable section

/-- The singlet Hamiltonian of the Hubbard dimer with repulsion `U`, hopping `t` and site-energy
bias `d`; the first two basis states are doubly occupied sites, the third is the covalent singlet. -/
def singletHamiltonian (U t d : ℝ) : Matrix (Fin 3) (Fin 3) ℝ :=
  !![U + d, 0, -(√2 * t); 0, U - d, -(√2 * t); -(√2 * t), -(√2 * t), 0]
```

The passage from two electrons in a field to this matrix is assumed. It includes the reduction of the Hubbard Hamiltonian to the singlet sector and the replacement of the field by a site-energy difference. Triplets are left out, but in the same model they stay at energy $0$ for every $d$, above the lowest singlet.

Q: And the energies? I would want eigenvalues, not roots of some polynomial that was put in as a definition.

A: A level is defined by the eigenvalue equation with a nonzero vector, which need not be normalised. Real vectors suffice because the matrix is real and symmetric. `groundEnergy U t d` is $e(d)$, defined as the infimum of the levels, and `scaleC U t` is $C$.

```lean
/-- The singlet energy levels: all `x` for which `H v = x v` has a nonzero solution `v`. -/
def energyLevels (U t d : ℝ) : Set ℝ :=
  {x | ∃ v : Fin 3 → ℝ, v ≠ 0 ∧ singletHamiltonian U t d *ᵥ v = x • v}

/-- The singlet ground energy `e(d)`, the infimum of the energy levels. -/
def groundEnergy (U t d : ℝ) : ℝ := sInf (energyLevels U t d)

/-- The energy scale `C = √(U² + 16 t²)`. -/
def scaleC (U t : ℝ) : ℝ := √(U ^ 2 + 16 * t ^ 2)

/-- For `t > 0` and `U ≥ 0` the scale `C` exceeds `U`, is at most `U + 4t`, and has square
`U² + 16 t²`. -/
theorem scaleC_facts {U t : ℝ} (ht : 0 < t) (hU : 0 ≤ U) :
    U < scaleC U t ∧ scaleC U t ≤ U + 4 * t ∧ scaleC U t ^ 2 = U ^ 2 + 16 * t ^ 2 := by
  unfold scaleC
  refine ⟨(Real.lt_sqrt hU).2 (by nlinarith [pow_pos ht 2]),
    Real.sqrt_le_iff.2 ⟨by positivity, by nlinarith [mul_nonneg hU ht.le]⟩,
    Real.sq_sqrt (by positivity)⟩
```

The last theorem records $U<C\le U+4t$ and $C^2=U^2+16t^2$. The strict inequality makes $x_-$ negative.

Q: An infimum is not automatically an energy level. Lean would return $0$ for the infimum of an empty set of reals.

A: This is why attainment is proved. The first step is the secular equation. `Matrix.exists_mulVec_eq_zero_iff` says that a matrix has a nonzero null vector exactly when its determinant vanishes, and `mem_energyLevels_iff` applies it to $H-x$.

```lean
/-- Secular equation: `x` is a singlet level exactly when
`x((U - x)² - d²) + 4t²(U - x) = 0`. -/
theorem mem_energyLevels_iff (U t d x : ℝ) :
    x ∈ energyLevels U t d ↔ x * ((U - x) ^ 2 - d ^ 2) + 4 * t ^ 2 * (U - x) = 0 := by
  have hdet : ∀ s : ℝ, (!![U + d - x, 0, -s; 0, U - d - x, -s; -s, -s, -x] :
      Matrix (Fin 3) (Fin 3) ℝ).det = -(x * ((U - x) ^ 2 - d ^ 2) + 2 * s ^ 2 * (U - x)) := by
    intro s
    simp [Matrix.det_fin_three]
    ring
  have hs : (√2 * t) ^ 2 = 2 * t ^ 2 := by
    rw [mul_pow, Real.sq_sqrt (by norm_num)]
  have hv : ∀ v : Fin 3 → ℝ, (!![U + d - x, 0, -(√2 * t); 0, U - d - x, -(√2 * t);
      -(√2 * t), -(√2 * t), -x] : Matrix (Fin 3) (Fin 3) ℝ) *ᵥ v
      = singletHamiltonian U t d *ᵥ v - x • v := by
    intro v
    ext i
    fin_cases i <;>
      simp [singletHamiltonian, Matrix.mulVec, dotProduct, Fin.sum_univ_three] <;> ring
  -- a nonzero null vector of `H - x` exists exactly when the determinant vanishes
  have key := Matrix.exists_mulVec_eq_zero_iff (M := (!![U + d - x, 0, -(√2 * t);
    0, U - d - x, -(√2 * t); -(√2 * t), -(√2 * t), -x] : Matrix (Fin 3) (Fin 3) ℝ))
  rw [hdet, hs] at key
  simp only [hv, sub_eq_zero] at key
  unfold energyLevels
  rw [Set.mem_ofPred_eq, key]
  constructor <;> intro h <;> linarith
```

Next comes a lower bound on the levels. Put $w=U-x$ and suppose $x<-(|d|+2t)$. Then $w>|d|+2t$, which gives $w^2-d^2>2tw$. Since also $-x>2t$, the term $x(w^2-d^2)$ is below $-4t^2w$, and the secular polynomial is negative.

```lean
/-- For `t > 0` and `U ≥ 0` the secular polynomial is negative below `-(|d| + 2t)`. -/
theorem secular_neg {U t d x : ℝ} (ht : 0 < t) (hU : 0 ≤ U) (hx : x < -(|d| + 2 * t)) :
    x * ((U - x) ^ 2 - d ^ 2) + 4 * t ^ 2 * (U - x) < 0 := by
  have ha := abs_nonneg d
  rw [← sq_abs d]
  have hw : 0 < U - x := by linarith
  have h1 : 0 < (U - x) ^ 2 - |d| ^ 2 - 2 * t * (U - x) := by
    have p := mul_pos hw (show 0 < U - x - |d| - 2 * t by linarith)
    have q := mul_nonneg ha (show 0 ≤ U - x - |d| by linarith)
    nlinarith
  have h2 : 0 < (U - x) ^ 2 - |d| ^ 2 := by
    have := mul_pos ht hw
    linarith
  have p := mul_pos (show 0 < -x - 2 * t by linarith) h2
  have q := mul_pos ht h1
  nlinarith
```

The intermediate value theorem then finds a root between that region and $x_-$.

```lean
/-- For `t > 0` and `U ≥ 0`, at every bias some singlet level lies at or below `(U - C)/2`. -/
theorem exists_level_le {U t : ℝ} (ht : 0 < t) (hU : 0 ≤ U) (d : ℝ) :
    ∃ x ∈ energyLevels U t d, x ≤ (U - scaleC U t) / 2 := by
  obtain ⟨h1, h2, hC⟩ := scaleC_facts ht hU
  let g : ℝ → ℝ := fun x => x * ((U - x) ^ 2 - d ^ 2) + 4 * t ^ 2 * (U - x)
  have hg : Continuous g := by fun_prop
  have hlow : g (-(|d| + 2 * t) - 1) ≤ 0 := (secular_neg ht hU (by linarith)).le
  have hhigh : 0 ≤ g ((U - scaleC U t) / 2) := by
    have e : g ((U - scaleC U t) / 2) = (scaleC U t - U) / 2 * d ^ 2 := by
      simp only [g]
      linear_combination (-(U + scaleC U t) / 8) * hC
    rw [e]
    exact mul_nonneg (by linarith) (sq_nonneg d)
  -- intermediate value theorem
  obtain ⟨x, hx, hx0⟩ := intermediate_value_Icc
    (show -(|d| + 2 * t) - 1 ≤ (U - scaleC U t) / 2 by linarith [abs_nonneg d])
    hg.continuousOn ⟨hlow, hhigh⟩
  exact ⟨x, (mem_energyLevels_iff U t d x).2 hx0, hx.2⟩
```

The set of levels is thus nonempty and bounded below. It is also closed, being the zero set of a continuous function, so it contains its infimum. `IsLeast` states both halves: $e(d)$ is a level, and no level is lower.

```lean
/-- For `t > 0` and `U ≥ 0` the ground energy is itself a singlet level, and the lowest one. -/
theorem groundEnergy_isLeast {U t : ℝ} (ht : 0 < t) (hU : 0 ≤ U) (d : ℝ) :
    IsLeast (energyLevels U t d) (groundEnergy U t d) := by
  have hcl : IsClosed (energyLevels U t d) := by
    rw [Set.ext (mem_energyLevels_iff U t d)]
    exact isClosed_eq (by fun_prop) continuous_const
  have hb : BddBelow (energyLevels U t d) := ⟨-(|d| + 2 * t), fun x hx =>
    le_of_not_gt fun h => (secular_neg ht hU h).ne ((mem_energyLevels_iff U t d x).1 hx)⟩
  obtain ⟨x, hx, -⟩ := exists_level_le ht hU d
  exact ⟨hcl.csInf_mem ⟨x, hx⟩ hb, fun y hy => csInf_le hb hy⟩
```

Q: Where does the square root in $C$ get handled?

A: By the tactic `linear_combination`, which deserves a closer look. You give it known equations with multipliers. It subtracts that combination from the goal and asks `ring` to confirm that what remains is an identity between polynomials. To `ring`, $C$ is just a letter; the relation $C^2=U^2+16t^2$ enters only as the hypothesis `hC`. In the factored equation, $C^2$ appears through $(x_--e)(x_+-e)=e^2-Ue+(U^2-C^2)/4$, multiplied by $U-e$. The multiplier of `hC` is accordingly $-(U-e)/4$, and the secular equation enters with multiplier $-1$.

```lean
/-- For `t > 0` and `U ≥ 0` the secular equation of the ground energy `e`, factored:
`(U - e)((U - C)/2 - e)((U + C)/2 - e) = -e d²`. -/
theorem groundEnergy_factored {U t : ℝ} (ht : 0 < t) (hU : 0 ≤ U) (d : ℝ) :
    (U - groundEnergy U t d) * ((U - scaleC U t) / 2 - groundEnergy U t d)
      * ((U + scaleC U t) / 2 - groundEnergy U t d) = -groundEnergy U t d * d ^ 2 := by
  have hg := (mem_energyLevels_iff U t d _).1 (groundEnergy_isLeast ht hU d).1
  obtain ⟨-, -, hC⟩ := scaleC_facts ht hU
  linear_combination -hg - (U - groundEnergy U t d) / 4 * hC
```

Q: Is smallness of $d$ assumed anywhere before the limit?

A: No. The two bounds hold at every bias. The proof cancels the positive factor $U-e$ and then divides by $C$, as in the derivation above.

```lean
/-- For `t > 0` and `U ≥ 0`, at every bias `d`, weak or strong, the ground energy lies between
`(U - C)/2 - d²/C` and `(U - C)/2`. -/
theorem groundEnergy_bounds {U t : ℝ} (ht : 0 < t) (hU : 0 ≤ U) (d : ℝ) :
    (U - scaleC U t) / 2 - d ^ 2 / scaleC U t ≤ groundEnergy U t d ∧
      groundEnergy U t d ≤ (U - scaleC U t) / 2 := by
  obtain ⟨h1, -, -⟩ := scaleC_facts ht hU
  obtain ⟨x, hx, hxle⟩ := exists_level_le ht hU d
  have hup := ((groundEnergy_isLeast ht hU d).2 hx).trans hxle
  have hf := groundEnergy_factored ht hU d
  refine ⟨?_, hup⟩
  set e := groundEnergy U t d
  set C := scaleC U t
  -- cancel the positive factor `U - e`, which is at least `-e`
  have h2 : ((U - C) / 2 - e) * ((U + C) / 2 - e) ≤ d ^ 2 := by
    refine le_of_mul_le_mul_left ?_ (show 0 < U - e by linarith)
    nlinarith [mul_nonneg hU (sq_nonneg d)]
  have h3 : (U - C) / 2 - e ≤ d ^ 2 / C := by
    rw [le_div_iff₀ (by linarith)]
    nlinarith [sq_nonneg ((U - C) / 2 - e)]
  linarith
```

The formula for the shift is likewise exact at every bias. Lean obtains $e(0)=x_-$ by setting $d=0$ in the bounds, checks that the denominator is positive, and clears it.

```lean
/-- Exact energy shift for `t > 0` and `U ≥ 0`, at any bias:
`e(d) - e(0) = d² e(d) / ((U - e(d)) ((U + C)/2 - e(d)))`. -/
theorem groundEnergy_shift {U t : ℝ} (ht : 0 < t) (hU : 0 ≤ U) (d : ℝ) :
    groundEnergy U t d - groundEnergy U t 0 = d ^ 2 * groundEnergy U t d /
      ((U - groundEnergy U t d) * ((U + scaleC U t) / 2 - groundEnergy U t d)) := by
  obtain ⟨h1, -, -⟩ := scaleC_facts ht hU
  have h0 : groundEnergy U t 0 = (U - scaleC U t) / 2 := by
    obtain ⟨a, b⟩ := groundEnergy_bounds ht hU 0
    have z : (0 : ℝ) ^ 2 / scaleC U t = 0 := by simp
    linarith
  have hup := (groundEnergy_bounds ht hU d).2
  have hne : (U - groundEnergy U t d) * ((U + scaleC U t) / 2 - groundEnergy U t d) ≠ 0 :=
    (mul_pos (by linarith) (by linarith)).ne'
  rw [h0, eq_div_iff hne]
  linear_combination -groundEnergy_factored ht hU d
```

Q: Now the main statement. Is its limit really the polarisability?

A: Within the model it is, up to a factor and a sign, which the theorem's name hides. The model describes only charge moving between the sites; in a real molecule the distortion of the electron cloud on each atom contributes as well. `static_polarisability` gives the coefficient of $d^2$ in the energy. The textbook polarisability $\alpha$ is defined by an energy change $-\tfrac12\alpha F^2$ in a field $F$. For carriers of charge magnitude $q$ on sites a distance $a$ apart, $|d|=qa|F|$, so

$$\alpha=\frac{32\,q^2a^2t^2}{C(U+C)^2}.$$

In the Lean statement, `𝓝[≠] 0` means that $d$ approaches zero from either side without being zero, and `Tendsto` is convergence.

```lean
/-- Quadratic coefficient of the singlet ground energy: for `t > 0` and `U ≥ 0`, `(e(d) - e(0))/d²`
tends to `-16t²/(C(U + C)²)` as the nonzero bias `d` tends to zero. -/
theorem static_polarisability {U t : ℝ} (ht : 0 < t) (hU : 0 ≤ U) :
    Tendsto (fun d => (groundEnergy U t d - groundEnergy U t 0) / d ^ 2) (𝓝[≠] 0)
      (𝓝 (-(16 * t ^ 2) / (scaleC U t * (U + scaleC U t) ^ 2))) := by
  obtain ⟨h1, -, hC⟩ := scaleC_facts ht hU
  have hCpos : 0 < scaleC U t := by linarith
  -- the ground energy is continuous at zero bias, by squeezing
  have hlow : Continuous (fun d : ℝ => (U - scaleC U t) / 2 - d ^ 2 / scaleC U t) := by
    fun_prop
  have he : Tendsto (fun d => groundEnergy U t d) (𝓝 0) (𝓝 ((U - scaleC U t) / 2)) :=
    tendsto_of_tendsto_of_tendsto_of_le_of_le (hlow.tendsto' 0 _ (by simp))
      tendsto_const_nhds (fun d => (groundEnergy_bounds ht hU d).1)
      (fun d => (groundEnergy_bounds ht hU d).2)
  have hne : (U - (U - scaleC U t) / 2) * ((U + scaleC U t) / 2 - (U - scaleC U t) / 2) ≠ 0 :=
    (mul_pos (by linarith) (by linarith)).ne'
  have hval : (U - scaleC U t) / 2 /
      ((U - (U - scaleC U t) / 2) * ((U + scaleC U t) / 2 - (U - scaleC U t) / 2))
      = -(16 * t ^ 2) / (scaleC U t * (U + scaleC U t) ^ 2) := by
    rw [div_eq_div_iff hne (by positivity)]
    linear_combination (-(scaleC U t * (U + scaleC U t) / 2)) * hC
  have hlim : Tendsto (fun d => groundEnergy U t d /
      ((U - groundEnergy U t d) * ((U + scaleC U t) / 2 - groundEnergy U t d))) (𝓝 0)
      (𝓝 (-(16 * t ^ 2) / (scaleC U t * (U + scaleC U t) ^ 2))) := by
    rw [← hval]
    exact he.div ((tendsto_const_nhds.sub he).mul (tendsto_const_nhds.sub he)) hne
  -- away from zero bias the exact shift can be divided by `d²`
  refine (hlim.mono_left nhdsWithin_le_nhds).congr' ?_
  filter_upwards [self_mem_nhdsWithin] with d hd
  have hd' : d ≠ 0 := hd
  rw [groundEnergy_shift ht hU d, mul_div_assoc, mul_div_cancel_left₀ _ (pow_ne_zero 2 hd')]
```

The proof squeezes $e(d)$ between the two bounds to get continuity at zero bias. It passes to the limit in the quotient $e/((U-e)(x_+-e))$, whose denominator has a nonzero limit. For $d\ne0$ this quotient equals $(e(d)-e(0))/d^2$ by the exact shift, and `congr'` transfers the limit.

Q: Does the hypothesis $t>0$ do physical work, or is it only a sign convention?

A: Both. It fixes the usual sign of the hopping, and it excludes the case $t=U=0$, where $e(d)=-|d|$ and the quotient diverges.

Q: Show me limits I can recognise.

A: Without repulsion, $C=4t$ and the coefficient is $-1/(4t)$. This agrees with two electrons in the lower orbital, whose total energy is $-2\sqrt{t^2+d^2/4}$.

```lean
/-- Without repulsion and for `t > 0`, `(e(d) - e(0))/d²` tends to `-1/(4t)` as the nonzero
bias `d` tends to zero. -/
theorem static_polarisability_noninteracting {t : ℝ} (ht : 0 < t) :
    Tendsto (fun d => (groundEnergy 0 t d - groundEnergy 0 t 0) / d ^ 2) (𝓝[≠] 0)
      (𝓝 (-1 / (4 * t))) := by
  have hC : scaleC 0 t = 4 * t := by
    unfold scaleC
    rw [show (0 : ℝ) ^ 2 + 16 * t ^ 2 = (4 * t) ^ 2 by ring, Real.sqrt_sq (by positivity)]
  have hval : -(16 * t ^ 2) / (4 * t * (0 + 4 * t) ^ 2) = -1 / (4 * t) := by
    rw [div_eq_div_iff (by positivity) (by positivity)]
    ring
  have h := static_polarisability ht (le_refl (0 : ℝ))
  rwa [hC, hval] at h
```

With repulsion, the magnitude stays below $4t^2/U^3$, because $C>U$ makes the denominator $C(U+C)^2$ larger than $4U^3$. Strong repulsion therefore suppresses the charge response.

```lean
/-- For `t > 0` and `U > 0` the magnitude `16t²/(C(U + C)²)` of the quadratic energy coefficient
is below `4t²/U³`. -/
theorem coefficient_lt {U t : ℝ} (ht : 0 < t) (hU : 0 < U) :
    16 * t ^ 2 / (scaleC U t * (U + scaleC U t) ^ 2) < 4 * t ^ 2 / U ^ 3 := by
  obtain ⟨h1, -, -⟩ := scaleC_facts ht hU.le
  have hCpos : 0 < scaleC U t := hU.trans h1
  have h2 : (2 * U) ^ 2 < (U + scaleC U t) ^ 2 := by nlinarith
  have h3 : U * (2 * U) ^ 2 < scaleC U t * (U + scaleC U t) ^ 2 :=
    mul_lt_mul'' h1 h2 hU.le (by positivity)
  rw [div_lt_div_iff₀ (by positivity) (by positivity)]
  nlinarith [mul_pos (pow_pos ht 2) (sub_pos.2 h3)]

end

end HubbardDimerPolarisability
```

```lean
#print axioms HubbardDimerPolarisability.groundEnergy_bounds
-- 'HubbardDimerPolarisability.groundEnergy_bounds' depends on axioms: [propext, Classical.choice, Quot.sound]
#print axioms HubbardDimerPolarisability.static_polarisability_noninteracting
-- 'HubbardDimerPolarisability.static_polarisability_noninteracting' depends on axioms: [propext, Classical.choice, Quot.sound]
#print axioms HubbardDimerPolarisability.coefficient_lt
-- 'HubbardDimerPolarisability.coefficient_lt' depends on axioms: [propext, Classical.choice, Quot.sound]
```

Q: Does the argument say anything about the excited singlets?

A: The factored equation holds for every level. Follow the highest one, which starts at $x_+$ and varies continuously with $d$. Solving for its shift in the same way gives the coefficient

$$\frac{x_+}{(U-x_+)(x_--x_+)}=\frac{U+C}{C(C-U)}=\frac{16t^2}{C(C-U)^2}.$$

It is positive, so the bias pushes the top level up. The Lean theorems concern the lowest level only; this formula rests on the algebra just given.

Q: And what is the ground-state coefficient good for in density functional theory?

A: On a lattice the density is the set of site occupations. For two electrons on two sites, this coefficient fixes how the occupations respond to a weak bias, so an approximate functional for the dimer can be compared with it at any $U\ge0$.
